import Mathlib

/-!
# Aluminium evaporation from a silicon melt: well-mixed zone and transport layer

Aluminium dissolved in a silicon melt evaporates into a vacuum. The surface transfer coefficient kk is the net number of aluminium atoms leaving unit area per unit time, divided by their concentration just below the surface.

The first theorem concerns a well-mixed cylindrical zone of radius r and length Lz. Its side faces the vacuum, no aluminium crosses its ends, and kk is constant. The fraction of the initial aluminium remaining after time tt is exp(−2·kk·tt/r).

The second theorem concerns a melt that is not fully mixed, in a steady state. A layer below the surface carries aluminium outwards at the rate kd times the interior concentration cb minus the concentration just below the surface. The latter is kd·cb/(kk + kd).
-/

open Real

namespace AluminiumEvaporationFromASiliconMelt

/-- The time derivative of the remaining fraction exp(−2·kk·tt/r) equals that fraction multiplied by −(2π·r·Lz·kk)/(π·r²·Lz), which is minus the side area times kk, divided by the zone volume. -/
theorem remaining_fraction_satisfies_evaporation_balance (r Lz tt kk : ℝ) (hr : 0 < r) (hLz : 0 < Lz) (htt : 0 < tt) (hkk : 0 < kk) :
    deriv (fun tt ↦ exp ((-2) * kk * tt / r)) tt = (-(2 * π * r * Lz * kk)) / (π * r ^ 2 * Lz) * exp ((-2) * kk * tt / r) := by
  have hder : HasDerivAt (fun tt ↦ exp ((-2) * kk * tt / r)) _ tt :=
    (((hasDerivAt_id' _).const_mul ((-2) * kk)).div_const r).exp
  rw [hder.deriv]
  field_simp

/-- With the concentration kd·cb/(kk + kd) just below the surface, the aluminium flux through the layer equals kk·kd/(kk + kd) times the interior concentration cb. -/
theorem layer_flux_eq_combined_coefficient_mul_interior_concentration (kk kd cb : ℝ) (hkk : 0 < kk) (hkd : 0 < kd) (hcb : 0 < cb) :
    kd * (cb - kd * cb / (kk + kd)) = kk * kd / (kk + kd) * cb := by
  field_simp
  ring

end AluminiumEvaporationFromASiliconMelt
